import Mathlib

/-!
# Point-charge crystal field of a d electron: octahedral and tetrahedral levels

Identical ligands, charges −Ze at distance R, perturb a d electron at radius r < R to first order. For unit ligand direction n and electron direction u = (x,y,z), sn = n₁⁴+n₂⁴+n₃⁴ and Sg = x⁴+y⁴+z⁴. Further, ta = r/R, cv = u·n, and v is a substitution variable. Jtwo and Jfour are ∫cvᵖ dcv/√(1+ta²−2·ta·cv) over [−1,1] for p = 2, 4; their values are taken as given, and p = 0 gives 2.

eSig, ePi, eDel are one charge's σ, π, δ energies at fixed r, in units of Ze²/(4πε₀R); es, ep, ed are the σ, π, δ energies of any axial ligand, and trc is its matrix's trace. WeO, WtO (octahedron) and WeT, WtT (tetrahedron) are the e and t₂ levels. As premises, each ligand adds (3C−1)²·es/4 + 3C(1−C)·ep + 3(1−C)²·ed/4 to the e level, where C = n₃², and the ligands' traces add.
-/

open Real

namespace PointChargeCrystalFieldOfA

/-- The expression sn·Sg/3 + (1 − sn)(1 − Sg)/2 for the ligand average of (u·n)⁴ equals (5/6)(sn − 3/5)(Sg − 3/5) + 1/5. -/
theorem ligand_fourth_moment_factored (sn Sg : ℝ) (hsn : 0 < sn) (hSg : 0 < Sg) :
    sn * Sg / 3 + (1 - sn) * (1 - Sg) / 2 = 5 / 6 * (sn - 3 / 5) * (Sg - 3 / 5) + 1 / 5 := by
  ring

/-- With the ligand averages sn·Sg/3 + (1 − sn)(1 − Sg)/2 for (u·n)⁴ and 1/3 for (u·n)² inserted, the Legendre polynomial P₄(u·n) becomes 35/4 times the geometry factor per ligand, (5sn − 3)/12, times the angular function Sg − 3/5. -/
theorem rank_four_term_factorises (sn Sg : ℝ) (hsn : 0 < sn) (hSg : 0 < Sg) :
    (35 * (sn * Sg / 3 + (1 - sn) * (1 - Sg) / 2) - 30 / 3 + 3) / 8 = 35 / 4 * ((5 * sn - 3) / 12) * (Sg - 3 / 5) := by
  ring

/-- Under the substitution cv = ta(1 − v²)/2 − v, the squared electron–ligand distance in units of R², 1 + ta² − 2·ta·cv, equals (1 + ta·v)². -/
theorem substitution_makes_squared_distance_a_perfect_square (v ta cv : ℝ) (hta : 0 < ta) (ecv : cv = ta * (1 - v ^ 2) / 2 - v) :
    1 + ta ^ 2 - 2 * ta * cv = (1 + ta * v) ^ 2 := by
  subst ecv
  ring

/-- The derivative of the substituted cosine ta(1 − v²)/2 − v with respect to v is −(1 + ta·v). -/
theorem derivative_of_substituted_cosine (v ta : ℝ) (hta : 0 < ta) :
    deriv (fun v ↦ ta * (1 - v ^ 2) / 2 - v) v = -(1 + ta * v) := by
  have hder : HasDerivAt (fun v ↦ ta * (1 - v ^ 2) / 2 - v) _ v :=
    (((((hasDerivAt_id' _).fun_pow 2).const_sub 1).const_mul ta).div_const 2).fun_sub (hasDerivAt_id' _)
  rw [hder.deriv]
  ring

/-- For the given values of the Coulomb integrals, the σ combination (5/8)(9Jfour − 6Jtwo + 2) equals eSig = 1 + 2ta²/7 + 2ta⁴/7. -/
theorem sigma_energy_from_coulomb_integrals (ta Jfour Jtwo eSig : ℝ) (hta : 0 < ta)
    (eJfour : Jfour = 2 / 5 + 8 * ta ^ 2 / 35 + 16 * ta ^ 4 / 315)
    (eJtwo : Jtwo = 2 / 3 + 4 * ta ^ 2 / 15)
    (eeSig : eSig = 1 + 2 * ta ^ 2 / 7 + 2 * ta ^ 4 / 7) :
    5 / 8 * (9 * Jfour - 6 * Jtwo + 2) = eSig := by
  subst eeSig eJtwo eJfour
  ring

/-- For the given values of the Coulomb integrals, the π combination (15/4)(Jtwo − Jfour) equals ePi = 1 + ta²/7 − 4ta⁴/21. -/
theorem pi_energy_from_coulomb_integrals (ta Jfour Jtwo ePi : ℝ) (hta : 0 < ta)
    (eJfour : Jfour = 2 / 5 + 8 * ta ^ 2 / 35 + 16 * ta ^ 4 / 315)
    (eJtwo : Jtwo = 2 / 3 + 4 * ta ^ 2 / 15) (eePi : ePi = 1 + ta ^ 2 / 7 - 4 * ta ^ 4 / 21) :
    15 / 4 * (Jtwo - Jfour) = ePi := by
  subst eePi eJtwo eJfour
  ring

/-- For the given values of the Coulomb integrals, the δ combination (15/16)(2 − 2Jtwo + Jfour) equals eDel = 1 − 2ta²/7 + ta⁴/21. -/
theorem delta_energy_from_coulomb_integrals (ta Jfour Jtwo eDel : ℝ) (hta : 0 < ta)
    (eJfour : Jfour = 2 / 5 + 8 * ta ^ 2 / 35 + 16 * ta ^ 4 / 315)
    (eJtwo : Jtwo = 2 / 3 + 4 * ta ^ 2 / 15)
    (eeDel : eDel = 1 - 2 * ta ^ 2 / 7 + ta ^ 4 / 21) :
    15 / 16 * (2 - 2 * Jtwo + Jfour) = eDel := by
  subst eeDel eJtwo eJfour
  ring

/-- The contributions of the octahedron's two ligands with C = 1 and four with C = 0 add up to the e level WeO = 3es + 3ed. -/
theorem octahedral_e_level (es ep ed WeO : ℝ)
    (eWeO : WeO = 2 * ((3 * 1 - 1) ^ 2 * es / 4 + 3 * 1 * (1 - 1) * ep + 3 * (1 - 1) ^ 2 * ed / 4) + 4 * ((3 * 0 - 1) ^ 2 * es / 4 + 3 * 0 * (1 - 0) * ep + 3 * (1 - 0) ^ 2 * ed / 4)) :
    WeO = 3 * es + 3 * ed := by
  subst eWeO
  ring

/-- For the octahedron, the trace rule 2WeO + 3WtO = 6trc with trc = es + 2ep + 2ed gives the t₂ level WtO = 4ep + 2ed. -/
theorem octahedral_t2_level_from_trace (es ep ed WeO trc WtO : ℝ)
    (eWeO : WeO = 2 * ((3 * 1 - 1) ^ 2 * es / 4 + 3 * 1 * (1 - 1) * ep + 3 * (1 - 1) ^ 2 * ed / 4) + 4 * ((3 * 0 - 1) ^ 2 * es / 4 + 3 * 0 * (1 - 0) * ep + 3 * (1 - 0) ^ 2 * ed / 4))
    (etrc : trc = es + 2 * ep + 2 * ed) (eWtO : WtO = (6 * trc - 2 * WeO) / 3) :
    WtO = 4 * ep + 2 * ed := by
  subst eWtO etrc eWeO
  ring

/-- The contributions of the tetrahedron's four ligands with C = 1/3 add up to the e level WeT = (8/3)ep + (4/3)ed. -/
theorem tetrahedral_e_level (es ep ed WeT : ℝ)
    (eWeT : WeT = 4 * ((3 * (1 / 3) - 1) ^ 2 * es / 4 + 3 * (1 / 3) * (1 - 1 / 3) * ep + 3 * (1 - 1 / 3) ^ 2 * ed / 4)) :
    WeT = 8 / 3 * ep + 4 / 3 * ed := by
  subst eWeT
  ring

/-- For the tetrahedron, the trace rule 2WeT + 3WtT = 4trc with trc = es + 2ep + 2ed gives the t₂ level WtT = (4/3)es + (8/9)ep + (16/9)ed. -/
theorem tetrahedral_t2_level_from_trace (es ep ed WeT trc WtT : ℝ)
    (eWeT : WeT = 4 * ((3 * (1 / 3) - 1) ^ 2 * es / 4 + 3 * (1 / 3) * (1 - 1 / 3) * ep + 3 * (1 - 1 / 3) ^ 2 * ed / 4))
    (etrc : trc = es + 2 * ep + 2 * ed) (eWtT : WtT = (4 * trc - 2 * WeT) / 3) :
    WtT = 4 / 3 * es + 8 / 9 * ep + 16 / 9 * ed := by
  subst eWtT etrc eWeT
  ring

/-- For the point-charge energies at fixed r, the combination 3eSig − 4ePi + eDel, which is the octahedral e–t₂ splitting in units of Ze²/(4πε₀R), equals (5/3)ta⁴. -/
theorem point_charge_splitting_is_purely_quartic (ta eDel ePi eSig : ℝ) (hta : 0 < ta) (eeDel : eDel = 1 - 2 * ta ^ 2 / 7 + ta ^ 4 / 21)
    (eePi : ePi = 1 + ta ^ 2 / 7 - 4 * ta ^ 4 / 21)
    (eeSig : eSig = 1 + 2 * ta ^ 2 / 7 + 2 * ta ^ 4 / 7) :
    3 * eSig - 4 * ePi + eDel = 5 / 3 * ta ^ 4 := by
  subst eeSig eePi eeDel
  ring

end PointChargeCrystalFieldOfA
